import Mathlib

/-!
# Outflow and evaporation in a spin-coated sol film

A Newtonian sol (solvent plus nonvolatile part, uniformly mixed) dries as a thin uniform film on a spinning wafer. Viscous and centrifugal forces balance, without slip at the wafer or shear at the surface. Outflow removes both components; evaporation removes only solvent.

z is height above the wafer, r distance from the axis, hh wet thickness, rho density, w angular speed, eta viscosity. Sv and Lv are nonvolatile and solvent volumes per area; Fv and ev are volumes lost per area and time by outflow and (constant) evaporation. The nonvolatile volume fraction x is written p, a or b; where stated, b instead denotes its initial value x₀. g is the gel fraction, k the logarithmic slope η′/η of a viscosity law η(x). For an initially thick film, the dry thickness is x₀·[3·η(x₀)·ev/(2·rho·w²·J)]^(1/3), with J = 3x₀³∫η(x₀)/(η(x)x⁴)dx from x₀ to 1.
-/

open Real

namespace OutflowAndEvaporationInASpin

/-- The radial velocity profile rho·w²·r·(hh·z − z²/2)/eta has the derivative rho·w²·r·(hh − z)/eta with respect to the height z. -/
theorem radial_velocity_shear_rate (z r hh rho w eta : ℝ) (hz : 0 < z) (hr : 0 < r) (hhh : 0 < hh) (hrho : 0 < rho)
    (hw : 0 < w) (heta : 0 < eta) :
    deriv (fun z ↦ rho * w ^ 2 * r * (hh * z - z ^ 2 / 2) / eta) z = rho * w ^ 2 * r * (hh - z) / eta := by
  have hder : HasDerivAt (fun z ↦ rho * w ^ 2 * r * (hh * z - z ^ 2 / 2) / eta) _ z :=
    ((((hasDerivAt_id' _).const_mul hh).fun_sub (((hasDerivAt_id' _).fun_pow 2).div_const 2)).const_mul (rho * w ^ 2 * r)).div_const eta
  rw [hder.deriv]
  ring

/-- With x = Sv/(Sv + Lv) and the rates of change −x·Fv for Sv and −(1 − x)·Fv − ev for Lv, the chain-rule expression for dx/dt equals x·ev/(Sv + Lv). The outflow Fv cancels. -/
theorem outflow_cancels_from_nonvolatile_fraction_rate (ev Sv Lv Fv : ℝ) (hev : 0 < ev) (hSv : 0 < Sv) (hLv : 0 < Lv) (hFv : 0 < Fv) :
    deriv (fun Sv ↦ Sv / (Sv + Lv)) Sv * ((-Sv) / (Sv + Lv) * Fv) + deriv (fun Lv ↦ Sv / (Sv + Lv)) Lv * ((-Lv) / (Sv + Lv) * Fv - ev) = Sv / (Sv + Lv) * ev / (Sv + Lv) := by
  have hder1 : HasDerivAt (fun Sv ↦ Sv / (Sv + Lv)) _ Sv :=
    (hasDerivAt_id' _).fun_div ((hasDerivAt_id' _).add_const Lv) (by positivity)
  have hder2 : HasDerivAt (fun Lv ↦ Sv / (Sv + Lv)) _ Lv :=
    (hasDerivAt_const _ Sv).fun_div ((hasDerivAt_id' _).const_add Sv) (by positivity)
  rw [hder1.deriv, hder2.deriv]
  field_simp
  ring

/-- At the current nonvolatile fraction b, take dSv/db = −F·h/ev, with thickness h = Sv/b and outflow F = 2·rho·w²·h³/(3·eta). The chain-rule expression for the derivative of 1/Sv³ with respect to b then equals 2·rho·w²/(ev·eta·b⁴), which does not contain Sv. -/
theorem inverse_cube_nonvolatile_volume_slope (rho w eta ev b Sv : ℝ) (hrho : 0 < rho) (hw : 0 < w) (heta : 0 < eta) (hev : 0 < ev)
    (hb : 0 < b) (hSv : 0 < Sv) :
    deriv (fun Sv ↦ 1 / Sv ^ 3) Sv * ((-(2 * rho * w ^ 2 * (Sv / b) ^ 3 / (3 * eta))) * (Sv / b) / ev) = 2 * rho * w ^ 2 / (ev * eta * b ^ 4) := by
  have hder : HasDerivAt (fun Sv ↦ 1 / Sv ^ 3) _ Sv :=
    (hasDerivAt_const _ 1).fun_div ((hasDerivAt_id' _).fun_pow 3) (by positivity)
  rw [hder.deriv]
  field_simp
  ring

/-- For the initial nonvolatile fraction b, the expression 1 − b³, which is J at constant viscosity, equals the initial solvent fraction 1 − b times 1 + b + b². -/
theorem constant_viscosity_factor_factorization (b : ℝ) (hb : 0 < b) :
    1 - b ^ 3 = (1 - b) * (1 + b + b ^ 2) := by
  ring

/-- The derivative of ((g − p)/p)³ with respect to the nonvolatile fraction p is −3·g·(g − p)²/p⁴. Up to a constant factor, this is the integrand of J below the gel fraction for a viscosity proportional to 1/(g − p)². -/
theorem gelling_sol_integrand_antiderivative (p g : ℝ) (hp : 0 < p) (hg : 0 < g) :
    deriv (fun p ↦ ((g - p) / p) ^ 3) p = (-3) * g * (g - p) ^ 2 / p ^ 4 := by
  have hder : HasDerivAt (fun p ↦ ((g - p) / p) ^ 3) _ p :=
    (((hasDerivAt_id' _).const_sub g).fun_div (hasDerivAt_id' _) (by positivity)).fun_pow 3
  rw [hder.deriv]
  ring

/-- For the initial nonvolatile fraction b and the viscosity η(b) = exp(k·b), consider (1 − b)/(3·η(b)·b³), the value that J = 1 − b would require of ∫dx/(η(x)x⁴) from b to 1. Its derivative with respect to b, multiplied by 3·η(b)·b⁴, equals −3 + 2b − b·(1 − b)·k. -/
theorem solvent_factor_condition_derivative_for_exponential_viscosity (k b : ℝ) (hk : 0 < k) (hb : 0 < b) :
    3 * exp (k * b) * b ^ 4 * deriv (fun b ↦ (1 - b) / (3 * exp (k * b) * b ^ 3)) b = (-3) + 2 * b - b * (1 - b) * k := by
  have hder : HasDerivAt (fun b ↦ (1 - b) / (3 * exp (k * b) * b ^ 3)) _ b :=
    ((hasDerivAt_id' _).const_sub 1).fun_div ((((hasDerivAt_id' _).const_mul k).exp.const_mul 3).fun_mul ((hasDerivAt_id' _).fun_pow 3)) (by positivity)
  rw [hder.deriv]
  field_simp
  ring

/-- The viscosity law η(a) = 1/(1 − a)² has the logarithmic slope η′/η = 2/(1 − a) at a nonvolatile fraction a ≠ 1. -/
theorem inverse_square_viscosity_logarithmic_slope (a : ℝ) (ha : 0 < a) (hne : (1 - a) ^ 2 ≠ 0) (hne1 : 1 - a ≠ 0) :
    deriv (fun a ↦ 1 / (1 - a) ^ 2) a * (1 - a) ^ 2 = 2 / (1 - a) := by
  have hder : HasDerivAt (fun a ↦ 1 / (1 - a) ^ 2) _ a :=
    (hasDerivAt_const _ 1).fun_div (((hasDerivAt_id' _).const_sub 1).fun_pow 2) hne
  rw [hder.deriv]
  field_simp
  ring

end OutflowAndEvaporationInASpin
